import Mathlib

/-!
# Growth of a hemispherical metal nucleus in a steady diffusion field

In electrodeposition, a hemispherical metal nucleus grows from zero radius on a plane that takes up no ions. The nucleus is treated as if it were alone. Ions reach it by diffusion only, their concentration vanishes on its surface, and the arriving ions become metal. The diffusion field is assumed to be steady, so the concentration gradient at the surface is the bulk concentration divided by the radius.

In the theorems, tau is the age of the nucleus, Ds the constant diffusion coefficient of the ions, cs their bulk concentration, and Vs the molar volume of the metal. All four are positive, and derivatives are taken with respect to tau. The expression √(2·cs·Vs·Ds·tau) is the steady-field radius, called R₀ in the comments, and (2π/3)·R₀³/Vs is the amount of metal, in moles, in the hemisphere.
-/

open Real

namespace GrowthOfAHemisphericalMetalNucleus

/-- The radius R₀ = √(2·cs·Vs·Ds·tau) satisfies the steady-field growth law: its derivative with respect to age equals Vs·Ds·cs/R₀. -/
theorem steady_field_radius_satisfies_growth_law (tau Ds cs Vs : ℝ) (htau : 0 < tau) (hDs : 0 < Ds) (hcs : 0 < cs) (hVs : 0 < Vs) :
    deriv (fun tau ↦ √(2 * cs * Vs * Ds * tau)) tau = Vs * Ds * cs / √(2 * cs * Vs * Ds * tau) := by
  have hder : HasDerivAt (fun tau ↦ √(2 * cs * Vs * Ds * tau)) _ tau :=
    ((hasDerivAt_id' _).const_mul (2 * cs * Vs * Ds)).sqrt (by positivity)
  rw [hder.deriv]
  ring

/-- The amount of metal (2π/3)·R₀³/Vs in a hemisphere of radius R₀ = √(2·cs·Vs·Ds·tau) increases with age at the rate 2π·Ds·cs·R₀. -/
theorem steady_field_molar_deposition_rate (tau Ds cs Vs : ℝ) (htau : 0 < tau) (hDs : 0 < Ds) (hcs : 0 < cs) (hVs : 0 < Vs) :
    deriv (fun tau ↦ 2 * π / 3 * (√(2 * cs * Vs * Ds * tau)) ^ 3 / Vs) tau = 2 * π * Ds * cs * √(2 * cs * Vs * Ds * tau) := by
  have hder : HasDerivAt (fun tau ↦ 2 * π / 3 * (√(2 * cs * Vs * Ds * tau)) ^ 3 / Vs) _ tau :=
    (((((hasDerivAt_id' _).const_mul (2 * cs * Vs * Ds)).sqrt (by positivity)).fun_pow 3).const_mul (2 * π / 3)).div_const Vs
  rw [hder.deriv]
  field_simp
  ring

end GrowthOfAHemisphericalMetalNucleus
